import Mathlib

/-!
# Pinning strength of a metal on n-type Ge with a GeO₂ interlayer

A GeO₂ interlayer of thickness t separates a metal from n-type Ge. Gap states in the Ge, with density D₀ exp(−t/lm) per area and energy, hold their charge in a sheet at depth d inside the Ge. The metal screens at its surface; depletion charge and fixed oxide charge are omitted. The pinning factor is 1/(1 + P), with pinning strength P = (D·lm/ei)(x + u) exp(−x).

Here lm is the decay length of the state density, ei and es are the relative permittivities of interlayer and Ge, and D = q²D₀/ε₀, with elementary charge q and vacuum permittivity ε₀. Further, x = t/lm and u = ei·d/(es·lm). For u < 1, P peaks at x = 1 − u, where ln P = log(D·lm/ei) + ei·d/(es·lm) − 1.
-/

open Real

namespace PinningStrengthOfAMetalOn

/-- The derivative of the scaled pinning strength (x + u) exp(−x) with respect to the scaled interlayer thickness x is (1 − u − x) exp(−x). -/
theorem deriv_scaled_pinning_strength (x u : ℝ) (hx : 0 < x) (hu : 0 < u) :
    deriv (fun x ↦ (x + u) * exp (-x)) x = (1 - u - x) * exp (-x) := by
  have hder : HasDerivAt (fun x ↦ (x + u) * exp (-x)) _ x :=
    ((hasDerivAt_id' _).add_const u).fun_mul (hasDerivAt_id' _).fun_neg.exp
  rw [hder.deriv]
  ring

/-- The logarithmic derivative of the peak pinning strength with respect to the decay length lm, with the other parameters fixed, is 1 − ei·d/(es·lm). -/
theorem log_deriv_peak_pinning_strength_decay_length (lm ei es d D : ℝ) (hlm : 0 < lm) (hei : 0 < ei) (hes : 0 < es) (hd : 0 < d) (hD : 0 < D) :
    lm * deriv (fun lm ↦ log (D * lm / ei) + ei * d / (es * lm) - 1) lm = 1 - ei * d / (es * lm) := by
  have hder : HasDerivAt (fun lm ↦ log (D * lm / ei) + ei * d / (es * lm) - 1) _ lm :=
    (((((hasDerivAt_id' _).const_mul D).div_const ei).log (by positivity)).fun_add ((hasDerivAt_const _ (ei * d)).fun_div ((hasDerivAt_id' _).const_mul es) (by positivity))).sub_const 1
  rw [hder.deriv]
  field_simp
  ring

/-- The logarithmic derivative of the peak pinning strength with respect to the interlayer permittivity ei, with the other parameters fixed, is ei·d/(es·lm) − 1. -/
theorem log_deriv_peak_pinning_strength_interlayer_permittivity (lm ei es d D : ℝ) (hlm : 0 < lm) (hei : 0 < ei) (hes : 0 < es) (hd : 0 < d) (hD : 0 < D) :
    ei * deriv (fun ei ↦ log (D * lm / ei) + ei * d / (es * lm) - 1) ei = ei * d / (es * lm) - 1 := by
  have hder : HasDerivAt (fun ei ↦ log (D * lm / ei) + ei * d / (es * lm) - 1) _ ei :=
    ((((hasDerivAt_const _ (D * lm)).fun_div (hasDerivAt_id' _) (by positivity)).log (by positivity)).fun_add (((hasDerivAt_id' _).mul_const d).div_const (es * lm))).sub_const 1
  rw [hder.deriv]
  field_simp
  ring

/-- The logarithmic derivative of the peak pinning strength with respect to the depth d of the charge sheet, with the other parameters fixed, is ei·d/(es·lm). -/
theorem log_deriv_peak_pinning_strength_sheet_depth (lm ei es d D : ℝ) (hlm : 0 < lm) (hei : 0 < ei) (hes : 0 < es) (hd : 0 < d) (hD : 0 < D) :
    d * deriv (fun d ↦ log (D * lm / ei) + ei * d / (es * lm) - 1) d = ei * d / (es * lm) := by
  have hder : HasDerivAt (fun d ↦ log (D * lm / ei) + ei * d / (es * lm) - 1) _ d :=
    ((((hasDerivAt_id' _).const_mul ei).div_const (es * lm)).const_add (log (D * lm / ei))).sub_const 1
  rw [hder.deriv]
  ring

end PinningStrengthOfAMetalOn
